import Mathlib

/-!
# Ion and chlorine atom fluxes in a plasma afterglow

A chlorine plasma stands above a silicon wafer, and its source is switched off at time zero. From then on nothing produces ions or Cl atoms, and each population loses a constant fraction of itself per unit time. The flux of each species to the wafer (particles arriving per unit area and time) is proportional to its population, with a constant factor.

t is the time since turn-off, a the fractional loss rate of the positive ions and b that of the Cl atoms. Both fluxes are measured in units of the Cl flux at turn-off. In this unit y is the ion flux at turn-off, y·exp(−a·t) the ion flux at time t, and exp(−b·t) the Cl flux at time t.
-/

open Real

namespace IonAndChlorineAtomFluxesIn

/-- The time derivative of the exponentially falling ion flux equals −a times the flux at that time. -/
theorem deriv_ion_flux_eq_neg_loss_rate_mul_flux (a t y : ℝ) (ha : 0 < a) (ht : 0 < t) (hy : 0 < y) :
    deriv (fun t ↦ y * exp ((-a) * t)) t = (-a) * y * exp ((-a) * t) := by
  have hder : HasDerivAt (fun t ↦ y * exp ((-a) * t)) _ t :=
    ((hasDerivAt_id' _).const_mul (-a)).exp.const_mul y
  rw [hder.deriv]
  ring

/-- The logarithm of the ratio of ion flux to Cl flux has the time derivative −(a − b), the negative difference of the two loss rates. -/
theorem deriv_log_flux_ratio_eq_neg_loss_rate_difference (a b t y : ℝ) (ha : 0 < a) (hb : 0 < b) (ht : 0 < t) (hy : 0 < y) :
    deriv (fun t ↦ log (y * exp ((-a) * t) / exp ((-b) * t))) t = -(a - b) := by
  have hder : HasDerivAt (fun t ↦ log (y * exp ((-a) * t) / exp ((-b) * t))) _ t :=
    ((((hasDerivAt_id' _).const_mul (-a)).exp.const_mul y).fun_div ((hasDerivAt_id' _).const_mul (-b)).exp (by positivity)).log (by positivity)
  rw [hder.deriv]
  field_simp
  ring

end IonAndChlorineAtomFluxesIn
